import Mathlib

/-!
# Early-time ¹⁸O exchange profile in an oxide film on a non-reacting barrier

An oxide film of thickness LL on a non-reacting barrier is exposed to ¹⁸O-enriched O₂. Dissolved molecules (concentration CC, diffusivity DD) diffuse, and each of their atoms swaps with immobile network oxygen (number density NN) at the isotope-independent rate kk. ym and yn are the ¹⁸O atom fractions in molecules and network; xx is depth, tt time. With a = √(DD/kk), xi = xx/a, lm = LL/a and tu = 2·CC·kk·tt/NN. Excess ¹⁸O fractions are normalised to 0 initially and 1 in the gas. Neglecting return of label from the network, the quasi-steady molecular fraction is g = cosh(lm − xi)/cosh(lm), written fs in dimensional variables. The network's labelling lags by m/kk, where m = [lm·tanh(lm) − (lm − xi)·tanh(lm − xi)]/2. Gs = cosh(qq·(lm − xi))/cosh(qq·lm), with constant qq, is the molecular comparison profile used to bound the network fraction from above.
-/

open Real

namespace EarlyTimeOExchangeProfileIn

/-- The probability ym(1 − yn) that a swap brings an ¹⁸O atom into the network, minus the probability yn(1 − ym) that it removes one, equals ym − yn. -/
theorem net_transfer_per_swap_is_linear (ym yn : ℝ) (hym : 0 < ym) (hyn : 0 < yn) :
    ym * (1 - yn) - yn * (1 - ym) = ym - yn := by
  ring

/-- The quasi-steady molecular fraction g equals 1, the value in the gas, at the free surface xi = 0. -/
theorem quasi_steady_profile_eq_one_at_surface (lm : ℝ) (hlm : 0 < lm) :
    cosh (lm - 0) / cosh lm = 1 := by
  field_simp
  ring

/-- The slope of g with respect to xi vanishes at the barrier xi = lm, stated as 1 + g′(lm) = 1. -/
theorem quasi_steady_profile_slope_zero_at_barrier (lm : ℝ) (hlm : 0 < lm) :
    1 + deriv (fun xi ↦ cosh (lm - xi) / cosh lm) lm = 1 := by
  have hder : HasDerivAt (fun xi ↦ cosh (lm - xi) / cosh lm) _ lm :=
    ((hasDerivAt_id' _).const_sub lm).cosh.div_const (cosh lm)
  rw [hder.deriv]
  norm_num

/-- The product of the dimensionless lag m and the profile g vanishes at the free surface, stated as 1 + m(0)·g(0) = 1. -/
theorem lag_times_profile_vanishes_at_surface (lm : ℝ) (hlm : 0 < lm) :
    1 + (lm * tanh lm - (lm - 0) * tanh (lm - 0)) / 2 * (cosh (lm - 0) / cosh lm) = 1 := by
  ring

/-- At the barrier xi = lm, the dimensionless lag m equals lm·tanh(lm)/2. -/
theorem lag_at_barrier (lm : ℝ) (hlm : 0 < lm) :
    (lm * tanh lm - (lm - lm) * tanh (lm - lm)) / 2 = lm * tanh lm / 2 := by
  ring

/-- The early-time network fraction F = (2·CC·kk·tt/NN)·fs satisfies NN·∂F/∂tt = 2·CC·kk·fs, the network balance with a quasi-steady molecular fraction and no return of label. -/
theorem early_profile_satisfies_network_balance_without_return (xx LL DD kk CC NN tt fs : ℝ) (hxx : 0 < xx) (hLL : 0 < LL) (hDD : 0 < DD) (hkk : 0 < kk)
    (hCC : 0 < CC) (hNN : 0 < NN) (htt : 0 < tt)
    (efs : fs = cosh ((LL - xx) / √(DD / kk)) / cosh (LL / √(DD / kk))) :
    NN * deriv (fun tt ↦ 2 * CC * kk * tt / NN * (cosh ((LL - xx) / √(DD / kk)) / cosh (LL / √(DD / kk)))) tt = 2 * CC * kk * fs := by
  subst efs
  have hder : HasDerivAt (fun tt ↦ 2 * CC * kk * tt / NN * (cosh ((LL - xx) / √(DD / kk)) / cosh (LL / √(DD / kk)))) _ tt :=
    (((hasDerivAt_id' _).const_mul (2 * CC * kk)).div_const NN).mul_const (cosh ((LL - xx) / √(DD / kk)) / cosh (LL / √(DD / kk)))
  rw [hder.deriv]
  field_simp

/-- The network comparison function F̄ = (1 − exp(−tu))·Gs satisfies ∂F̄/∂tu = Gs − F̄, the network exchange equation with molecular fraction Gs and return of label included. -/
theorem comparison_pair_satisfies_network_equation (xi lm qq tu Gs : ℝ) (hxi : 0 < xi) (hlm : 0 < lm) (hqq : 0 < qq) (htu : 0 < tu)
    (eGs : Gs = cosh (qq * (lm - xi)) / cosh (qq * lm)) :
    deriv (fun tu ↦ (1 - exp (-tu)) * (cosh (qq * (lm - xi)) / cosh (qq * lm))) tu = Gs - (1 - exp (-tu)) * Gs := by
  subst eGs
  have hder : HasDerivAt (fun tu ↦ (1 - exp (-tu)) * (cosh (qq * (lm - xi)) / cosh (qq * lm))) _ tu :=
    ((hasDerivAt_id' _).fun_neg.exp.const_sub 1).mul_const (cosh (qq * (lm - xi)) / cosh (qq * lm))
  rw [hder.deriv]
  ring

end EarlyTimeOExchangeProfileIn
